import Mathlib

/-!
# The Fortrat parabola and the band head of a diatomic molecule

In a vibronic band of a diatomic molecule, both states are rigid rotors without spin splitting or Λ-doubling. Their positive rotational constants, in cm⁻¹, are bu (upper state) and bl (lower state). A line is displaced from the band origin by bu·a − bl·b, where a = N′(N′+1) and b = N″(N″+1) belong to the upper and lower rotational quantum numbers. Here n is N″, with N′ = n + 1 in the R branch and N′ = n − 1 in the P branch. The Fortrat number m is n + 1 in R and −n in P. Both n and m are treated as real. Both branches satisfy (a − b)² = 2(a + b). With a and b continuous, the band head is where a line of constant displacement touches this parabola; ah, bh and us are the values of a, b and a − b there.
-/

open Real

namespace TheFortratParabolaAndTheBand

/-- For n > 0, the R line from lower level n is displaced from the band origin by (bu + bl)(n + 1) + (bu − bl)(n + 1)². This is the Fortrat parabola at m = n + 1. -/
theorem r_branch_displacement_quadratic_in_n_add_one (bu bl n : ℝ) (hbu : 0 < bu) (hbl : 0 < bl) (hn : 0 < n) :
    bu * (n + 1) * (n + 2) - bl * n * (n + 1) = (bu + bl) * (n + 1) + (bu - bl) * (n + 1) ^ 2 := by
  ring

/-- For n > 0, the P line from lower level n is displaced from the band origin by −(bu + bl)n + (bu − bl)n². This is the Fortrat parabola at m = −n. -/
theorem p_branch_displacement_quadratic_in_n (bu bl n : ℝ) (hbu : 0 < bu) (hbl : 0 < bl) (hn : 0 < n) :
    bu * (n - 1) * n - bl * n * (n + 1) = (-(bu + bl)) * n + (bu - bl) * n ^ 2 := by
  ring

/-- For unequal rotational constants, the displacement (bu + bl)m + (bu − bl)m² equals a completed square with leading coefficient bu − bl. Its vertex is at m = −(bu + bl)/(2(bu − bl)), with displacement −(bu + bl)²/(4(bu − bl)). -/
theorem fortrat_parabola_vertex_form (bu bl m : ℝ) (hbu : 0 < bu) (hbl : 0 < bl) (hne : 2 * (bu - bl) ≠ 0)
    (hne1 : 4 * (bu - bl) ≠ 0) :
    (bu + bl) * m + (bu - bl) * m ^ 2 = (bu - bl) * (m + (bu + bl) / (2 * (bu - bl))) ^ 2 - (bu + bl) ^ 2 / (4 * (bu - bl)) := by
  grind

/-- For unequal rotational constants, take the band-head point given by us = −(bu + bl)/(bu − bl), ah = (us²/2 + us)/2 and bh = (us²/2 − us)/2. The displacement bu·ah − bl·bh from the band origin at this point equals −(bu + bl)²/(4(bu − bl)). -/
theorem displacement_at_band_head_point (bu bl us ah bh : ℝ) (hbu : 0 < bu) (hbl : 0 < bl) (hne : bu - bl ≠ 0)
    (hne1 : 4 * (bu - bl) ≠ 0) (eus : us = (-(bu + bl)) / (bu - bl))
    (eah : ah = (us ^ 2 / 2 + us) / 2) (ebh : bh = (us ^ 2 / 2 - us) / 2) :
    bu * ah - bl * bh = (-(bu + bl) ^ 2) / (4 * (bu - bl)) := by
  subst ebh eah eus
  field_simp
  ring

end TheFortratParabolaAndTheBand
